import Mathlib

/-!
# Holding current of a thyristor with a shunted base

A thyristor (layers pnpn) conducts without gate current, and a resistor R connects its inner p-layer to the cathode. It is treated as an npn and a pnp transistor with constant gains that obey the Ebers–Moll equations. The holding point is the edge of the conducting state, where the centre junction has zero bias.

The common-base current gains are a for the npn and b for the pnp transistor, so the common-emitter gains are a/(1 − a) and b/(1 − b). The current through the shunt resistor is s. The variable v is the base–emitter voltage of the npn transistor divided by the thermal voltage V_T. The parameter r is (1 − b)·V_T / ((a + b − 1)·R·I_ES), where I_ES is the saturation current of the npn emitter junction. At the holding point, exp v − 1 = r·v.
-/

open Real

namespace HoldingCurrentOfAThyristorWith

/-- The product of the two common-emitter gains, minus one, equals the sum of the common-base gains, minus one, divided by (1 − a)(1 − b). -/
theorem loop_gain_sub_one_eq (a b : ℝ) (ha : 0 < a) (hb : 0 < b) (hne : 1 - a ≠ 0) (hne1 : 1 - b ≠ 0)
    (hne2 : (1 - a) * (1 - b) ≠ 0) :
    a / (1 - a) * (b / (1 - b)) - 1 = (a + b - 1) / ((1 - a) * (1 - b)) := by
  field_simp
  ring

/-- The npn emitter current obtained from the feedback loop at the holding point and the shunt current s add up to the holding current a·s/(a + b − 1). -/
theorem emitter_current_add_shunt_current_eq_holding_current (a b s : ℝ) (ha : 0 < a) (hb : 0 < b) (hs : 0 < s) (hne : 1 - a ≠ 0)
    (hne1 : a / (1 - a) * (b / (1 - b)) - 1 ≠ 0) (hne2 : 1 - b ≠ 0) (hne3 : a + b - 1 ≠ 0) :
    s / (a / (1 - a) * (b / (1 - b)) - 1) / (1 - a) + s = a * s / (a + b - 1) := by
  grind

/-- The difference between the two sides of the holding condition, exp v − 1 − r·v, has the slope 1 − r with respect to v at zero emitter voltage. -/
theorem deriv_holding_condition_at_zero_voltage (r : ℝ) (hr : 0 < r) :
    deriv (fun v ↦ exp v - 1 - r * v) 0 = 1 - r := by
  have hder : HasDerivAt (fun v ↦ exp v - 1 - r * v) _ 0 :=
    ((hasDerivAt_id' _).exp.sub_const 1).fun_sub ((hasDerivAt_id' _).const_mul r)
  rw [hder.deriv]
  norm_num

end HoldingCurrentOfAThyristorWith
